import Mathlib

/-!
# Optimum phase-shifter length of a Mach–Zehnder modulator: dependence on drive and loss

A Mach–Zehnder modulator with lossless, equally dividing couplers has a uniform silicon depletion phase shifter of length L in each arm. It is biased at quadrature and driven in push-pull by a two-level signal on lossless, velocity-matched electrodes. The power in each arm decays as exp(−aL), where a > 0 is the voltage-independent power attenuation coefficient. The phase responds linearly to voltage, and the phase difference between the arms departs from its bias by ±kL. Here k > 0 is one arm's phase shift per unit length and voltage times the peak-to-peak voltage on each arm. The dimensionless drive is r = k/a.

For input power P₀, the optical modulation amplitude (OMA), the higher minus the lower output power, is P₀ exp(−aL)|sin kL|. Its maximum lies at L* = arctan(k/a)/k and equals P₀g(r), with g(r) = r/√(1 + r²) · exp(−arctan(r)/r). The theorems take these expressions as given and differentiate them.
-/

open Real

namespace OptimumPhaseShifterLengthOfA

/-- For r > 0, the maximum OMA per unit input power, g(r), satisfies r · d(ln g)/dr = arctan(r)/r. -/
theorem log_derivative_of_max_oma_wrt_drive (r : ℝ) (hr : 0 < r) :
    r * deriv (fun r ↦ log (r / √(1 + r ^ 2) * exp ((-arctan r) / r))) r = arctan r / r := by
  have hder : HasDerivAt (fun r ↦ log (r / √(1 + r ^ 2) * exp ((-arctan r) / r))) _ r :=
    (((hasDerivAt_id' _).fun_div ((((hasDerivAt_id' _).fun_pow 2).const_add 1).sqrt (by positivity)) (by positivity)).fun_mul ((hasDerivAt_id' _).arctan.fun_neg.fun_div (hasDerivAt_id' _) (by positivity)).exp).log (by positivity)
  rw [hder.deriv]
  field_simp
  rw [Real.sq_sqrt (by positivity)]
  ring

/-- For a > 0 and fixed k > 0, the derivative of the optimum length L* = arctan(k/a)/k with respect to the power attenuation coefficient a is −1/(a² + k²). -/
theorem derivative_of_optimum_length_wrt_attenuation (a k : ℝ) (ha : 0 < a) (hk : 0 < k) :
    deriv (fun a ↦ arctan (k / a) / k) a = (-1) / (a ^ 2 + k ^ 2) := by
  have hder : HasDerivAt (fun a ↦ arctan (k / a) / k) _ a :=
    ((hasDerivAt_const _ k).fun_div (hasDerivAt_id' _) (by positivity)).arctan.div_const k
  rw [hder.deriv]
  field_simp
  ring

end OptimumPhaseShifterLengthOfA
